import Mathlib

/-!
# Depolarisation field of a ferroelectric film with a passive layer and screening electrodes

A ferroelectric film (thickness tf, non-switching relative permittivity kf, fixed remanent polarisation Pp, coercive field Ek) lies in series with a dielectric layer between identical electrodes. The stack is laterally uniform, with no free charge between the electrodes and no built-in voltage; e0 is the vacuum permittivity.

The series length sv = sa + sb is the width of the vacuum gap dropping the same voltage as everything outside the film. Here sa is the layer's thickness divided by its relative permittivity, and sb is twice the electrodes' Thomas–Fermi screening length divided by their background relative permittivity (zero for ideal electrodes).

Two expressions are taken as given. With shorted electrodes, the film's depolarisation field has magnitude Pp·sv/(e0·(tf + kf·sv)), which must stay below Ek for retention. At electric displacement Dd, the voltage across the stack is (Dd − Pp)·tf/(e0·kf) + Dd·sv/e0.
-/

open Real

namespace DepolarisationFieldOfAFerroelectricFilm

/-- The derivative of the depolarisation field's magnitude with respect to the series length sv is Pp·tf/(e0·(tf + kf·sv)²). -/
theorem depolarisation_field_deriv_series_length (tf kf Pp e0 sv : ℝ) (htf : 0 < tf) (hkf : 0 < kf) (hPp : 0 < Pp) (he0 : 0 < e0)
    (hsv : 0 < sv) :
    deriv (fun sv ↦ Pp * sv / (e0 * (tf + kf * sv))) sv = Pp * tf / (e0 * (tf + kf * sv) ^ 2) := by
  have hder : HasDerivAt (fun sv ↦ Pp * sv / (e0 * (tf + kf * sv))) _ sv :=
    ((hasDerivAt_id' _).const_mul Pp).fun_div ((((hasDerivAt_id' _).const_mul kf).const_add tf).const_mul e0) (by positivity)
  rw [hder.deriv]
  field_simp
  ring

/-- At the series length e0·Ek·tf/(Pp − e0·kf·Ek), the expression for the depolarisation field's magnitude equals the coercive field Ek, provided the denominators are nonzero. -/
theorem depolarisation_field_eq_coercive_at_critical_series_length (tf kf Pp Ek e0 : ℝ) (htf : 0 < tf) (hkf : 0 < kf) (hPp : 0 < Pp) (hEk : 0 < Ek)
    (he0 : 0 < e0) (hne : e0 * (tf + kf * (e0 * Ek * tf / (Pp - e0 * kf * Ek))) ≠ 0)
    (hne1 : Pp - e0 * kf * Ek ≠ 0) :
    Pp * (e0 * Ek * tf / (Pp - e0 * kf * Ek)) / (e0 * (tf + kf * (e0 * Ek * tf / (Pp - e0 * kf * Ek)))) = Ek := by
  grind

/-- At sb = 0, the case of ideal electrodes, the derivative of the depolarisation field's magnitude with respect to the electrodes' series length sb is Pp·tf/(e0·(tf + kf·sa)²). -/
theorem depolarisation_field_deriv_electrode_length_at_ideal_electrodes (tf kf Pp e0 sa : ℝ) (htf : 0 < tf) (hkf : 0 < kf) (hPp : 0 < Pp) (he0 : 0 < e0)
    (hsa : 0 < sa) (hne : e0 * (tf + kf * (sa + 0)) ≠ 0) :
    deriv (fun sb ↦ Pp * (sa + sb) / (e0 * (tf + kf * (sa + sb)))) 0 = Pp * tf / (e0 * (tf + kf * sa) ^ 2) := by
  have hder : HasDerivAt (fun sb ↦ Pp * (sa + sb) / (e0 * (tf + kf * (sa + sb)))) _ 0 :=
    (((hasDerivAt_id' _).const_add sa).const_mul Pp).fun_div (((((hasDerivAt_id' _).const_add sa).const_mul kf).const_add tf).const_mul e0) (by positivity)
  rw [hder.deriv]
  field_simp
  ring

/-- The first-order estimate Pp·tf·sb/(e0·(tf + kf·sa)²) of the increase in the depolarisation field's magnitude due to electrode screening equals the exact increase multiplied by 1 + kf·sb/(tf + kf·sa). -/
theorem first_order_field_increase_eq_exact_increase_mul_factor (tf kf Pp e0 sa sb : ℝ) (htf : 0 < tf) (hkf : 0 < kf) (hPp : 0 < Pp) (he0 : 0 < e0)
    (hsa : 0 < sa) (hsb : 0 < sb) :
    (Pp * (sa + sb) / (e0 * (tf + kf * (sa + sb))) - Pp * sa / (e0 * (tf + kf * sa))) * (1 + kf * sb / (tf + kf * sa)) = Pp * tf * sb / (e0 * (tf + kf * sa) ^ 2) := by
  field_simp
  ring

/-- At fixed polarisation, e0 times the derivative of the stack voltage with respect to the displacement Dd, that is, e0 divided by the capacitance per unit area, equals tf/kf + sa + sb. -/
theorem inverse_capacitance_eq_sum_of_series_lengths (tf kf Pp e0 Dd sa sb : ℝ) (htf : 0 < tf) (hkf : 0 < kf) (hPp : 0 < Pp) (he0 : 0 < e0)
    (hDd : 0 < Dd) (hsa : 0 < sa) (hsb : 0 < sb) :
    e0 * deriv (fun Dd ↦ (Dd - Pp) * tf / (e0 * kf) + Dd * (sa + sb) / e0) Dd = tf / kf + sa + sb := by
  have hder : HasDerivAt (fun Dd ↦ (Dd - Pp) * tf / (e0 * kf) + Dd * (sa + sb) / e0) _ Dd :=
    ((((hasDerivAt_id' _).sub_const Pp).mul_const tf).div_const (e0 * kf)).fun_add (((hasDerivAt_id' _).mul_const (sa + sb)).div_const e0)
  rw [hder.deriv]
  field_simp
  ring

end DepolarisationFieldOfAFerroelectricFilm
